import Mathlib

/-!
# Laminar diffusion flame on a round nozzle: concentration profiles and the point-source function

Fuel leaves a round nozzle into air and burns steadily. Both streams share a constant axial speed U and total molar concentration c. Fuel and oxygen diffuse only across the stream, with one diffusivity D, and react infinitely fast, never coexisting.

One mole of fuel consumes n moles of oxygen; xf and xo are the mole fractions of fuel in the nozzle gas and oxygen in the air. With local fuel and oxygen concentrations c_F and c_O, the mixture fraction is zm = (n·c_F−c_O+c·xo)/(c·(n·xf+xo)). The flame lies where zm equals Z_s = xo/(n·xf+xo) = 1/(1+S), with S = n·xf/xo the stoichiometric air-to-fuel volume ratio.

The mixture fraction obeys the planar diffusion equation in t = Dz/U, an area, where z is height above the nozzle; r is the distance across the stream from a source point.
-/

open Real

namespace LaminarDiffusionFlameOnARound

/-- For positive n, xf, xo and zm, and Z_s ≠ 1, the expression (n·xf + xo)(zm − Z_s)/n for the fuel mole fraction on the fuel side of the flame equals xf·(zm − Z_s)/(1 − Z_s). Here Z_s is written as xo/(n·xf + xo) on the left and as 1/(1 + S) on the right. -/
theorem fuel_mole_fraction_in_terms_of_mixture_fraction (n xf xo zm : ℝ) (hn : 0 < n) (hxf : 0 < xf) (hxo : 0 < xo) (hzm : 0 < zm)
    (hne : 1 - 1 / (1 + n * xf / xo) ≠ 0) :
    (n * xf + xo) * (zm - xo / (n * xf + xo)) / n = xf * (zm - 1 / (1 + n * xf / xo)) / (1 - 1 / (1 + n * xf / xo)) := by
  field_simp
  ring

/-- For positive n, xf, xo and zm, the expression −(n·xf + xo)(zm − Z_s) for the oxygen mole fraction on the air side of the flame equals xo·(1 − zm·(1 + S)). -/
theorem oxygen_mole_fraction_in_terms_of_mixture_fraction (n xf xo zm : ℝ) (hn : 0 < n) (hxf : 0 < xf) (hxo : 0 < xo) (hzm : 0 < zm) :
    (-(n * xf + xo)) * (zm - xo / (n * xf + xo)) = xo * (1 - zm * (1 + n * xf / xo)) := by
  field_simp
  ring

/-- For r > 0 and t > 0, the derivative of the point-source function G = exp(−r²/(4t))/(4πt) with respect to t at fixed r equals (r²/(4t²) − 1/t)·G. -/
theorem point_source_function_derivative_in_t (r t : ℝ) (hr : 0 < r) (ht : 0 < t) :
    deriv (fun t ↦ exp ((-r ^ 2) / (4 * t)) / (4 * π * t)) t = (r ^ 2 / (4 * t ^ 2) - 1 / t) * exp ((-r ^ 2) / (4 * t)) / (4 * π * t) := by
  have hder : HasDerivAt (fun t ↦ exp ((-r ^ 2) / (4 * t)) / (4 * π * t)) _ t :=
    ((hasDerivAt_const _ (-r ^ 2)).fun_div ((hasDerivAt_id' _).const_mul 4) (by positivity)).exp.fun_div ((hasDerivAt_id' _).const_mul (4 * π)) (by positivity)
  rw [hder.deriv]
  field_simp
  ring

end LaminarDiffusionFlameOnARound
